import Mathlib

/-!
# Subthreshold current and interface-state filling in an EEPROM cell

An EEPROM cell is modelled as an n-channel floating-gate transistor at temperature T. Its subthreshold current is assumed to be I = I₀ exp(qψ/kT), with I₀ constant, ψ the surface potential, q the elementary charge and k Boltzmann's constant. Interface states have constant density D per area and energy between E₁ and E₂. They are in equilibrium with one Fermi level μ, so a state of energy E has occupation 1/(1 + exp((E − μ)/kT)).

In the first theorem, u is ψ and vt is the thermal voltage kT/q. In the other two, u is μ/kT, x is E/kT, ea is E₁/kT and eb is E₂/kT. Integrating the occupation over x from ea to eb gives log(1 + exp(u − ea)) − log(1 + exp(u − eb)), which is N/(D·kT), where N counts trapped electrons per area. Throughout, log is the natural logarithm.
-/

open Real

namespace SubthresholdCurrentAndInterfaceStateFilling

/-- For a positive thermal voltage vt, the surface-potential step per decade of current, taken as the reciprocal of the nonzero derivative of log₁₀(I/I₀) with respect to the surface potential u, equals ln 10 · vt. -/
theorem surface_potential_step_per_decade (u vt : ℝ) (hvt : 0 < vt) (hne : deriv (fun u ↦ log (exp (u / vt)) / log 10) u ≠ 0)
    (hne1 : log 10 ≠ 0) :
    1 / deriv (fun u ↦ log (exp (u / vt)) / log 10) u = log 10 * vt := by
  have hder : HasDerivAt (fun u ↦ log (exp (u / vt)) / log 10) _ u :=
    (((hasDerivAt_id' _).div_const vt).exp.log (by positivity)).div_const (log 10)
  rw [hder.deriv]
  field_simp

/-- The derivative of −log(1 + exp(u − x)) with respect to the reduced energy x is the Fermi occupation 1/(1 + exp(x − u)). -/
theorem fermi_occupation_antiderivative (x u : ℝ) :
    deriv (fun x ↦ -log (1 + exp (u - x))) x = 1 / (1 + exp (x - u)) := by
  have hder : HasDerivAt (fun x ↦ -log (1 + exp (u - x))) _ x :=
    ((((hasDerivAt_id' _).const_sub u).exp.const_add 1).log (by positivity)).fun_neg
  rw [hder.deriv]
  simp only [Real.exp_add, Real.exp_sub, Real.exp_neg]
  field_simp
  ring

/-- The derivative of log(1 + exp(u − ea)) − log(1 + exp(u − eb)), the closed form of the scaled number of trapped electrons, with respect to the reduced Fermi level u equals the Fermi occupation at the edge ea minus that at the edge eb. -/
theorem trapped_number_deriv_eq_edge_occupation_difference (u ea eb : ℝ) :
    deriv (fun u ↦ log (1 + exp (u - ea)) - log (1 + exp (u - eb))) u = 1 / (1 + exp (ea - u)) - 1 / (1 + exp (eb - u)) := by
  have hder : HasDerivAt (fun u ↦ log (1 + exp (u - ea)) - log (1 + exp (u - eb))) _ u :=
    ((((hasDerivAt_id' _).sub_const ea).exp.const_add 1).log (by positivity)).fun_sub ((((hasDerivAt_id' _).sub_const eb).exp.const_add 1).log (by positivity))
  rw [hder.deriv]
  simp only [Real.exp_add, Real.exp_sub, Real.exp_neg]
  field_simp
  ring

end SubthresholdCurrentAndInterfaceStateFilling
